import Mathlib

/-!
# Virtual nitrogen pressure of partly dissociated ammonia

Pure ammonia has dissociated to the fraction x by NH₃ = ½ N₂ + 3/2 H₂, and this reaction has then stopped. The gas is an ideal mixture of NH₃, N₂ and H₂ at uniform temperature and pressure. Its ammonia still exchanges nitrogen with a solid by NH₃ = [N] + 3/2 H₂, where [N] is nitrogen held by the solid, and this exchange is at equilibrium without changing x noticeably.

All pressures are divided by the standard pressure: r is the total pressure after the partial dissociation, qA the partial pressure of ammonia and qH that of hydrogen. k is the dimensionless equilibrium constant of the dissociation reaction as written above. pv is the virtual nitrogen pressure, that is, the pressure at which pure ideal N₂ would have the same nitrogen potential as the solid.
-/

open Real

namespace VirtualNitrogenPressureOfPartlyDissociated

/-- If the ammonia has the partial pressure qA that belongs to the dissociated fraction x, its mole fraction y = qA/r gives this fraction back as x = (1 − y)/(1 + y). -/
theorem dissociated_fraction_from_ammonia_mole_fraction (x r qA : ℝ) (hx : 0 < x) (hr : 0 < r) (hne : 1 + qA / r ≠ 0)
    (eqA : qA = r * (1 - x) / (1 + x)) :
    (1 - qA / r) / (1 + qA / r) = x := by
  subst eqA
  field_simp
  ring

/-- With the partial pressures of ammonia and hydrogen that belong to the dissociated fraction x, the exchange equilibrium expression k² qA²/qH³ equals the virtual nitrogen pressure pv = k² (1 − x)² (1 + x) / ((27/8) x³ r). -/
theorem virtual_nitrogen_pressure_from_dissociated_fraction (x k r pv qA qH : ℝ) (hx : 0 < x) (hk : 0 < k) (hr : 0 < r)
    (epv : pv = k ^ 2 * (1 - x) ^ 2 * (1 + x) / (27 / 8 * x ^ 3 * r))
    (eqA : qA = r * (1 - x) / (1 + x)) (eqH : qH = 3 * r * x / (2 * (1 + x))) :
    k ^ 2 * qA ^ 2 / qH ^ 3 = pv := by
  subst eqH eqA epv
  field_simp
  ring

end VirtualNitrogenPressureOfPartlyDissociated
